import Mathlib

/-!
# Relaxation of the mean stress of a film by a compliant substrate

A film (thickness h_f, biaxial modulus M_f) is bonded to a substrate (h_s, M_s). Both are isotropic and linearly elastic. The wide plate is free, so net force and moment vanish. Coordinates x, y lie in the interface; z points into the film. The in-plane strain is ea−ka·z, with interface strain ea and curvature ka. The film's stress-free strain is −em; hr = h_f/h_s, mr = M_f/M_s, sr = hr·mr. The force and moment balances read

(1+hr·mr)·epsI + (1−hr²·mr)·kI/2 = −hr·mr·em,
(1−hr²·mr)·epsI/2 + (1+hr³·mr)·kI/3 = hr²·mr·em/2,

where epsI is the interface strain and kI = ka·h_s the scaled curvature. Del is twelve times this system's determinant. The retained fraction rr is the mean film stress M_f·(em+epsI−kI·hr/2) divided by its rigid-substrate value M_f·em. Closed forms of Del, epsI, kI and rr enter as hypotheses.
-/

open Real

namespace RelaxationOfTheMeanStressOf

/-- The derivative with respect to x of the in-plane displacement u_x = (ea − ka·z)·x is the in-plane strain ea − ka·z. -/
theorem in_plane_strain_from_displacement (ea ka x z : ℝ) :
    deriv (fun x ↦ (ea - ka * z) * x) x = ea - ka * z := by
  have hder : HasDerivAt (fun x ↦ (ea - ka * z) * x) _ x :=
    (hasDerivAt_id' _).const_mul (ea - ka * z)
  rw [hder.deriv]
  ring

/-- For u_x = (ea − ka·z)·x and u_z = ka·(x² + y²)/2 + z², where z² stands in for the part of u_z that depends on z alone, ∂u_x/∂z = −∂u_z/∂x. That is, the xz shear strain of this displacement vanishes. -/
theorem shear_strain_xz_vanishes (ea ka x y z : ℝ) :
    deriv (fun z ↦ (ea - ka * z) * x) z = -deriv (fun x ↦ ka * (x ^ 2 + y ^ 2) / 2 + z ^ 2) x := by
  have hder1 : HasDerivAt (fun z ↦ (ea - ka * z) * x) _ z :=
    (((hasDerivAt_id' _).const_mul ka).const_sub ea).mul_const x
  have hder2 : HasDerivAt (fun x ↦ ka * (x ^ 2 + y ^ 2) / 2 + z ^ 2) _ x :=
    (((((hasDerivAt_id' _).fun_pow 2).add_const (y ^ 2)).const_mul ka).div_const 2).add_const (z ^ 2)
  rw [hder1.deriv, hder2.deriv]
  ring

/-- Twelve times the determinant of the force and moment balances, written as 4·(1 + hr·mr + hr³·mr + hr⁴·mr²) − 3·(1 − 2·hr²·mr + hr⁴·mr²), equals Del = 1 + 4·hr·mr + 6·hr²·mr + 4·hr³·mr + hr⁴·mr². -/
theorem twelve_times_determinant_expanded (hr mr Del : ℝ) (hhr : 0 < hr) (hmr : 0 < mr)
    (eDel : Del = 1 + 4 * hr * mr + 6 * hr ^ 2 * mr + 4 * hr ^ 3 * mr + hr ^ 4 * mr ^ 2) :
    4 * (1 + hr * mr + hr ^ 3 * mr + hr ^ 4 * mr ^ 2) - 3 * (1 - 2 * hr ^ 2 * mr + hr ^ 4 * mr ^ 2) = Del := by
  subst eDel
  ring

/-- The expression that Cramer's rule gives for the interface strain simplifies to epsI = −hr·mr·(4 + 3·hr + hr³·mr)·em/Del. -/
theorem cramer_expression_for_interface_strain (hr mr em Del epsI : ℝ) (hhr : 0 < hr) (hmr : 0 < mr)
    (eDel : Del = 1 + 4 * hr * mr + 6 * hr ^ 2 * mr + 4 * hr ^ 3 * mr + hr ^ 4 * mr ^ 2)
    (eepsI : epsI = (-hr) * mr * (4 + 3 * hr + hr ^ 3 * mr) * em / Del) :
    12 / Del * ((-hr) * mr * (1 + hr ^ 3 * mr) / 3 - hr ^ 2 * mr * (1 - hr ^ 2 * mr) / 4) * em = epsI := by
  subst eepsI eDel
  ring

/-- The expression that Cramer's rule gives for the scaled curvature simplifies to kI = 6·hr·mr·(1 + hr)·em/Del. -/
theorem cramer_expression_for_scaled_curvature (hr mr em Del kI : ℝ) (hhr : 0 < hr) (hmr : 0 < mr)
    (eDel : Del = 1 + 4 * hr * mr + 6 * hr ^ 2 * mr + 4 * hr ^ 3 * mr + hr ^ 4 * mr ^ 2)
    (ekI : kI = 6 * hr * mr * (1 + hr) * em / Del) :
    12 / Del * (hr ^ 2 * mr * (1 + hr * mr) / 2 + hr * mr * (1 - hr ^ 2 * mr) / 2) * em = kI := by
  subst ekI eDel
  ring

/-- Subtracting 4·hr·mr + 3·hr²·mr + hr⁴·mr² and 3·hr²·mr + 3·hr³·mr from Del leaves 1 + hr³·mr, the numerator of the retained fraction. The two subtracted polynomials are the magnitudes of the negative contributions of the interface strain and of the curvature to the mean film stress, in units of M_f·em/Del. -/
theorem mean_film_stress_numerator (hr mr Del : ℝ) (hhr : 0 < hr) (hmr : 0 < mr)
    (eDel : Del = 1 + 4 * hr * mr + 6 * hr ^ 2 * mr + 4 * hr ^ 3 * mr + hr ^ 4 * mr ^ 2) :
    Del - (4 * hr * mr + 3 * hr ^ 2 * mr + hr ^ 4 * mr ^ 2) - (3 * hr ^ 2 * mr + 3 * hr ^ 3 * mr) = 1 + hr ^ 3 * mr := by
  subst eDel
  ring

/-- With the retained fraction rr = (1 + hr³·mr)/Del, the part of the mismatch taken up by bending, kI·(1 + hr)/2, equals [3·hr·mr·(1 + hr)²/(1 + hr³·mr)]·rr·em. -/
theorem bending_part_of_mismatch (hr mr em Del kI rr : ℝ) (hhr : 0 < hr) (hmr : 0 < mr)
    (eDel : Del = 1 + 4 * hr * mr + 6 * hr ^ 2 * mr + 4 * hr ^ 3 * mr + hr ^ 4 * mr ^ 2)
    (ekI : kI = 6 * hr * mr * (1 + hr) * em / Del) (err : rr = (1 + hr ^ 3 * mr) / Del) :
    kI * (1 + hr) / 2 = 3 * hr * mr * (1 + hr) ^ 2 / (1 + hr ^ 3 * mr) * rr * em := by
  subst err ekI eDel
  field_simp
  ring

/-- The three shares of the mismatch add up to 1: rr for the mean elastic strain of the film, hr·mr·rr for the mean strain of the substrate, and [3·hr·mr·(1 + hr)²/(1 + hr³·mr)]·rr for bending. -/
theorem mismatch_shares_sum_to_one (hr mr Del rr : ℝ) (hhr : 0 < hr) (hmr : 0 < mr)
    (eDel : Del = 1 + 4 * hr * mr + 6 * hr ^ 2 * mr + 4 * hr ^ 3 * mr + hr ^ 4 * mr ^ 2)
    (err : rr = (1 + hr ^ 3 * mr) / Del) :
    rr + hr * mr * rr + 3 * hr * mr * (1 + hr) ^ 2 / (1 + hr ^ 3 * mr) * rr = 1 := by
  subst err eDel
  field_simp
  ring

/-- The relaxed fraction of the mean film stress, 1 − rr, equals 4·hr·mr·(1 + 3·hr/2 + 3·hr²/4 + hr³·mr/4)/Del. -/
theorem relaxed_fraction_formula (hr mr Del rr : ℝ) (hhr : 0 < hr) (hmr : 0 < mr)
    (eDel : Del = 1 + 4 * hr * mr + 6 * hr ^ 2 * mr + 4 * hr ^ 3 * mr + hr ^ 4 * mr ^ 2)
    (err : rr = (1 + hr ^ 3 * mr) / Del) :
    1 - rr = 4 * hr * mr * (1 + 3 * hr / 2 + 3 * hr ^ 2 / 4 + hr ^ 3 * mr / 4) / Del := by
  subst err eDel
  field_simp
  ring

/-- For any positive modulus ratio mr, the formula (1 + hr³·mr)/Del for the retained fraction has the value 1 at hr = 0. -/
theorem retained_fraction_at_zero_thickness_ratio (mr : ℝ) (hmr : 0 < mr)
    (hne : 1 + 4 * 0 * mr + 6 * 0 ^ 2 * mr + 4 * 0 ^ 3 * mr + 0 ^ 4 * mr ^ 2 ≠ 0) :
    (1 + 0 ^ 3 * mr) / (1 + 4 * 0 * mr + 6 * 0 ^ 2 * mr + 4 * 0 ^ 3 * mr + 0 ^ 4 * mr ^ 2) = 1 := by
  ring

/-- The ratio of the linear approximation 1 − 4·sr of the retained fraction to its thin-film form 1/(1 + 4·sr), written as the product (1 − 4·sr)·(1 + 4·sr), equals 1 − 16·sr². -/
theorem ratio_of_linear_form_to_thin_film_form (sr : ℝ) (hsr : 0 < sr) :
    (1 - 4 * sr) * (1 + 4 * sr) = 1 - 16 * sr ^ 2 := by
  ring

end RelaxationOfTheMeanStressOf
